import Mathlib

/-!
# Paraxial depth of focus at fixed half-pitch

Lines of half-pitch hh are imaged by monochromatic scalar waves of vacuum wavelength lam, through aberration-free optics, into a homogeneous lossless medium of refractive index nn. The resolution factor ka is defined by hh = ka·lam/NA, with NA the numerical aperture. The wavenumber is k = 2π·nn/lam; the pupil passes transverse wavenumbers up to U = 2π·ka/hh.

The depth of focus of two waves with transverse wavenumbers a < b is the full axial length over which their defocus phase difference stays within ±φ₀, where φ₀ = π·kb/2 defines the depth factor kb. Paraxially, their axial wavenumbers differ by (b² − a²)/(2k).

For periodic lines, diffraction orders are π/hh apart. For 1/4 < ka < 1/2, the pair limiting the depth has transverse wavenumbers of magnitudes a = π/hh − U and b = U.
-/

open Real

namespace ParaxialDepthOfFocusAtFixed

/-- With NA = ka·lam/hh, the paraxial depth of focus D₀ = kb·nn·lam/NA² equals (kb/ka²)·nn·hh²/lam. -/
theorem paraxial_depth_in_terms_of_half_pitch (lam nn hh ka kb : ℝ) (hlam : 0 < lam) (hnn : 0 < nn) (hhh : 0 < hh) (hka : 0 < ka)
    (hkb : 0 < kb) :
    kb * nn * lam / (ka * lam / hh) ^ 2 = kb / ka ^ 2 * nn * hh ^ 2 / lam := by
  field_simp

/-- The allowed phase range 2φ₀, divided by the paraxial difference U²/(2k) between the axial wavenumbers of the on-axis wave and the pupil-edge wave, equals D₀ = (kb/ka²)·nn·hh²/lam. -/
theorem paraxial_depth_from_phase_limit (lam nn hh ka kb : ℝ) (hlam : 0 < lam) (hnn : 0 < nn) (hhh : 0 < hh) (hka : 0 < ka)
    (hkb : 0 < kb) :
    2 * (π * kb / 2) / ((2 * π * ka / hh) ^ 2 / (2 * (2 * π * nn / lam))) = kb / ka ^ 2 * nn * hh ^ 2 / lam := by
  field_simp

/-- The paraxial depth written in wavenumbers, 2π·kb·k/U², equals (kb/ka²)·nn·hh²/lam. -/
theorem paraxial_depth_from_wavenumbers (lam nn hh ka kb : ℝ) (hlam : 0 < lam) (hnn : 0 < nn) (hhh : 0 < hh) (hka : 0 < ka)
    (hkb : 0 < kb) :
    2 * π * kb * (2 * π * nn / lam) / (2 * π * ka / hh) ^ 2 = kb / ka ^ 2 * nn * hh ^ 2 / lam := by
  field_simp

/-- The paraxial depth D₀ times the square of s = ka·lam/(nn·hh), the sine of the aperture half-angle, equals kb times the wavelength in the medium, lam/nn. -/
theorem paraxial_depth_times_aperture_sine_squared (lam nn hh ka kb : ℝ) (hlam : 0 < lam) (hnn : 0 < nn) (hhh : 0 < hh) (hka : 0 < ka)
    (hkb : 0 < kb) :
    kb / ka ^ 2 * nn * hh ^ 2 / lam * (ka * lam / (nn * hh)) ^ 2 = kb * lam / nn := by
  field_simp

/-- For the limiting pair of diffraction orders, a = π/hh − U and b = U, the difference b² − a² equals 4π²(ka − 1/4)/hh². -/
theorem limiting_pair_squared_wavenumber_difference (hh ka : ℝ) (hhh : 0 < hh) (hka : 0 < ka) :
    (2 * π * ka / hh) ^ 2 - (π / hh - 2 * π * ka / hh) ^ 2 = 4 * π ^ 2 * (ka - 1 / 4) / hh ^ 2 := by
  ring

/-- For ka ≠ 1/4, the paraxial depth 2π·kb·k/(b² − a²) of the limiting pair of diffraction orders equals [kb/(ka − 1/4)]·nn·hh²/lam. -/
theorem paraxial_depth_for_periodic_lines (lam nn hh ka kb : ℝ) (hlam : 0 < lam) (hnn : 0 < nn) (hhh : 0 < hh) (hka : 0 < ka)
    (hkb : 0 < kb) (hne : (2 * π * ka / hh) ^ 2 - (π / hh - 2 * π * ka / hh) ^ 2 ≠ 0)
    (hne1 : ka - 1 / 4 ≠ 0) :
    2 * π * kb * (2 * π * nn / lam) / ((2 * π * ka / hh) ^ 2 - (π / hh - 2 * π * ka / hh) ^ 2) = kb / (ka - 1 / 4) * nn * hh ^ 2 / lam := by
  field_simp
  ring

/-- For the inner wave of the limiting pair, a = π/hh − U, the sine of the inclination to the axis, a/k, equals (1/2 − ka)·lam/(nn·hh). -/
theorem sine_of_inner_order_inclination (lam nn hh ka : ℝ) (hlam : 0 < lam) (hnn : 0 < nn) (hhh : 0 < hh) (hka : 0 < ka) :
    (π / hh - 2 * π * ka / hh) / (2 * π * nn / lam) = (1 / 2 - ka) * lam / (nn * hh) := by
  field_simp

end ParaxialDepthOfFocusAtFixed
